import Mathlib

/-!
# Two-photon absorption: line centre, beam attenuation and Sturmian integrals for hydrogen 1s–2s

A weak monochromatic beam drives electric-dipole two-photon absorption, without one-photon resonance. G0 is the final level's population decay rate, giving the unit-area Lorentzian G0/(2π(Δ²+G0²/4)) in the two-photon angular-frequency detuning Δ. For a collimated beam with no other loss, bt is the two-photon absorption coefficient, zz the path length and Iin the entrance intensity.

For hydrogen 1s–2s, in reduced-mass atomic units, the intermediate-state sum uses Sturmian functions Sₖ(r) = (2κr)²exp(−κr)Lₖ⁽³⁾(2κr), with generalised Laguerre polynomials Lₖ⁽³⁾. Here kp is κ, with κ² = 5/8 at resonance, and yy is the Sturmian charge (k+2)κ. The Laplace transform Jₖ(b) = ∫₀^∞ Sₖ(r)·r·exp(−br) dr is taken as known: it is proportional to (b−κ)ᵏ/(b+κ)ᵏ⁺⁴. Its negative logarithmic derivative in b is p = (4b−2·yy)/(b²−κ²). The symbol bb is b, and jj3 is J₃(b)/(480κ²).
-/

open Real

namespace TwoPhotonAbsorptionLineCentreBeam

/-- For a positive decay rate G0, the Lorentzian line shape at zero detuning equals 2/(π·G0). -/
theorem lorentzian_value_at_line_centre (G0 : ℝ) (hG0 : 0 < G0) (hne : 2 * π * (0 ^ 2 + G0 ^ 2 / 4) ≠ 0) :
    G0 / (2 * π * (0 ^ 2 + G0 ^ 2 / 4)) = 2 / (π * G0) := by
  field_simp
  ring

/-- For positive zz, bt and Iin, the intensity I = Iin/(1 + bt·Iin·zz) satisfies the two-photon attenuation equation: its derivative with respect to the path length zz is −bt·I². -/
theorem intensity_profile_satisfies_two_photon_attenuation_equation (zz bt Iin : ℝ) (hzz : 0 < zz) (hbt : 0 < bt) (hIin : 0 < Iin) :
    deriv (fun zz ↦ Iin / (1 + bt * Iin * zz)) zz = (-bt) * (Iin / (1 + bt * Iin * zz)) ^ 2 := by
  have hder : HasDerivAt (fun zz ↦ Iin / (1 + bt * Iin * zz)) _ zz :=
    (hasDerivAt_const _ Iin).fun_div (((hasDerivAt_id' _).const_mul (bt * Iin)).const_add 1) (by positivity)
  rw [hder.deriv]
  field_simp
  ring

/-- For positive b and κ, the derivative with respect to b of jj3 = (b − κ)³/(b + κ)⁷, multiplied by b² − κ², equals −(4b − 10κ)·jj3. This is the relation dJₖ/db = −pJₖ for k = 3, with the constant factor removed and the denominator of p cleared. -/
theorem sturmian_transform_derivative_at_index_three (kp bb jj3 : ℝ) (hkp : 0 < kp) (hbb : 0 < bb)
    (ejj3 : jj3 = (bb - kp) ^ 3 / (bb + kp) ^ 7) :
    deriv (fun bb ↦ (bb - kp) ^ 3 / (bb + kp) ^ 7) bb * (bb ^ 2 - kp ^ 2) = (-(4 * bb - 10 * kp)) * jj3 := by
  subst ejj3
  have hder : HasDerivAt (fun bb ↦ (bb - kp) ^ 3 / (bb + kp) ^ 7) _ bb :=
    (((hasDerivAt_id' _).sub_const kp).fun_pow 3).fun_div (((hasDerivAt_id' _).add_const kp).fun_pow 7) (by positivity)
  rw [hder.deriv]
  field_simp
  ring

/-- At b = 1, the decay exponent of the 1s function, and κ² = 5/8, the expression 2p = 2(4b − 2·yy)/(b² − κ²) simplifies to 32(2 − yy)/3. -/
theorem twice_negative_log_derivative_at_1s_exponent (yy : ℝ) (hne : 1 ^ 2 - 5 / 8 ≠ 0) :
    2 * ((4 * 1 - 2 * yy) / (1 ^ 2 - 5 / 8)) = 32 * (2 - yy) / 3 := by
  ring

end TwoPhotonAbsorptionLineCentreBeam
